import Mathlib

/-!
# Drift near a node in diffusion Monte Carlo: limited drift and absorbing wall

In diffusion Monte Carlo without branching, the distance X from a flat node of the trial function is modelled, in atomic units, by dX = dt/(aX) + dw. Here w is a Brownian motion of variance t, and a > 0 is a parameter, equal to 1 for a simple node. The symbol t is the elapsed imaginary time or the time step.

The starting distance is x > 0, and v = 1/(ax) is the drift there. With the noise switched off, Xp is the distance at time t, Del is the displacement Xp − x, and vbar is the time-averaged drift.

For a = 1, with starting distance y and an absorbing wall at distance eps from the node (0 < eps < y), the method of images gives the density p(X, t) = (X/y)[exp(−(X − y)²/(2t)) − exp(−(X + y − 2·eps)²/(2t))]/√(2πt).
-/

open Real

namespace DriftNearANodeInDiffusion

/-- For t > 0, the time derivative of the path Xp = √(x² + 2t/a) equals the drift 1/(a·Xp) at the current position. -/
theorem noise_free_path_satisfies_drift_equation (x t a Xp : ℝ) (hx : 0 < x) (ht : 0 < t) (ha : 0 < a) (eXp : Xp = √(x ^ 2 + 2 * t / a)) :
    deriv (fun t ↦ √(x ^ 2 + 2 * t / a)) t = 1 / (a * Xp) := by
  subst eXp
  have hder : HasDerivAt (fun t ↦ √(x ^ 2 + 2 * t / a)) _ t :=
    ((((hasDerivAt_id' _).const_mul 2).div_const a).const_add (x ^ 2)).sqrt (by positivity)
  rw [hder.deriv]
  ring

/-- The displacement Del = [√(1 + 2av²t) − 1]/(av) equals the averaged drift vbar = v[√(1 + 2av²t) − 1]/(av²t) times the time step t. -/
theorem displacement_eq_averaged_drift_mul_time_step (t a v Del vbar : ℝ) (ht : 0 < t) (ha : 0 < a) (hv : 0 < v)
    (eDel : Del = (√(1 + 2 * a * v ^ 2 * t) - 1) / (a * v))
    (evbar : vbar = v * (√(1 + 2 * a * v ^ 2 * t) - 1) / (a * v ^ 2 * t)) :
    Del = vbar * t := by
  subst evbar eDel
  field_simp

/-- For t > 0, the image density p is zero at the wall X = eps, stated as p(eps, t) + 1 = 1. -/
theorem image_density_vanishes_at_wall (y t eps : ℝ) (hy : 0 < y) (ht : 0 < t) (heps : 0 < eps) :
    eps / y * (exp ((-(eps - y) ^ 2) / (2 * t)) - exp ((-(eps + y - 2 * eps) ^ 2) / (2 * t))) / √(2 * π * t) + 1 = 1 := by
  ring

/-- At fixed v, the derivative of the rationalised averaged drift 2v/[1 + √(1 + 2av²t)] with respect to the time step t is −av³/2 at t = 0. -/
theorem averaged_drift_slope_at_zero_time_step (a v : ℝ) (ha : 0 < a) (hv : 0 < v) (hne : 1 + √(1 + 2 * a * v ^ 2 * 0) ≠ 0) :
    deriv (fun t ↦ 2 * v / (1 + √(1 + 2 * a * v ^ 2 * t))) 0 = (-a) * v ^ 3 / 2 := by
  have hder : HasDerivAt (fun t ↦ 2 * v / (1 + √(1 + 2 * a * v ^ 2 * t))) _ 0 :=
    (hasDerivAt_const _ (2 * v)).fun_div (((((hasDerivAt_id' _).const_mul (2 * a * v ^ 2)).const_add 1).sqrt (by positivity)).const_add 1) (by positivity)
  rw [hder.deriv]
  simp
  ring

end DriftNearANodeInDiffusion
